import Mathlib

/-!
# Atom recombination by energy transfer and by a chaperon

Atoms A recombine in excess M (concentration Mc) by mass action, without redissociation.

Energy transfer: steady-state unbound pairs in two states form with coefficients al1, al2, have lifetimes t1, t2, and are stabilised at frequency w. Ktwo is their equilibrium constant, tmean their formation-weighted mean lifetime; ktwo and kone are the two-state and single-lifetime recombination coefficients.

Chaperon: complexes AM form and dissociate with coefficients kf, kr. Free atoms and complexes have concentrations afree, cbound, time derivatives dadt, dcdt, total nn and bound fraction ff. Recombination events A+A (energy transfer), AM+A and AM+AM, each consuming two atoms, have coefficients qE, q2, q3, combining into kbar; q2 and q3 are independent of Mc.

Under fast pre-equilibrium, yy = (kf/kr)·Mc is the bound-to-free ratio, kCs the chaperon contribution to the observed coefficient kk, and nsol the total concentration at time tt, initially nz.
-/

open Real

namespace AtomRecombinationByEnergyTransferAnd

/-- When both pair states have the same lifetime t1, the sum of their energy-transfer contributions equals the single-lifetime form K*·w/(1 + w·τ*), with K* = al1·t1 + al2·t1 and τ* = K*/(al1 + al2). -/
theorem equal_lifetimes_give_single_lifetime_form (w t1 al1 al2 : ℝ) (hw : 0 < w) (ht1 : 0 < t1) (hal1 : 0 < al1) (hal2 : 0 < al2) :
    al1 * w * t1 / (1 + w * t1) + al2 * w * t1 / (1 + w * t1) = (al1 * t1 + al2 * t1) * w / (1 + w * ((al1 * t1 + al2 * t1) / (al1 + al2))) := by
  field_simp

/-- The single-lifetime energy-transfer coefficient, taken at the mean lifetime, minus the two-state coefficient equals al1·al2·w²·(t1 − t2)² divided by (al1 + al2)(1 + w·t1)(1 + w·t2)(1 + w·tmean). -/
theorem single_lifetime_minus_two_state_coefficient (w t1 t2 al1 al2 Ktwo tmean kone ktwo : ℝ) (hw : 0 < w) (ht1 : 0 < t1) (ht2 : 0 < t2)
    (hal1 : 0 < al1) (hal2 : 0 < al2) (eKtwo : Ktwo = al1 * t1 + al2 * t2)
    (etmean : tmean = Ktwo / (al1 + al2)) (ekone : kone = Ktwo * w / (1 + w * tmean))
    (ektwo : ktwo = al1 * w * t1 / (1 + w * t1) + al2 * w * t2 / (1 + w * t2)) :
    kone - ktwo = al1 * al2 * w ^ 2 * (t1 - t2) ^ 2 / ((al1 + al2) * (1 + w * t1) * (1 + w * t2) * (1 + w * tmean)) := by
  subst ektwo ekone etmean eKtwo
  field_simp
  ring

/-- The rate equations for free atoms and complexes add up to −2·kbar·nn², where kbar = qE·(1 − ff)² + q2·ff·(1 − ff) + q3·ff². The terms for forming and breaking the complex cancel. -/
theorem total_atom_loss_rate (Mc qE q2 q3 kf kr nn ff afree cbound dadt dcdt kbar : ℝ) (hMc : 0 < Mc) (hqE : 0 < qE)
    (hq2 : 0 < q2) (hq3 : 0 < q3) (hkf : 0 < kf) (hkr : 0 < kr) (hnn : 0 < nn) (hff : 0 < ff)
    (eafree : afree = nn * (1 - ff)) (ecbound : cbound = nn * ff)
    (edadt : dadt = (-kf) * Mc * afree + kr * cbound - 2 * qE * afree ^ 2 - q2 * afree * cbound)
    (edcdt : dcdt = kf * Mc * afree - kr * cbound - q2 * afree * cbound - 2 * q3 * cbound ^ 2)
    (ekbar : kbar = qE * (1 - ff) ^ 2 + q2 * ff * (1 - ff) + q3 * ff ^ 2) :
    dadt + dcdt = (-2) * kbar * nn ^ 2 := by
  subst ekbar edcdt edadt ecbound eafree
  ring

/-- The derivative of the combined coefficient kbar with respect to the bound fraction ff is (1 − ff)(q2 − 2·qE) + ff·(2·q3 − q2). -/
theorem mean_coefficient_derivative_in_bound_fraction (qE q2 q3 ff : ℝ) (hqE : 0 < qE) (hq2 : 0 < q2) (hq3 : 0 < q3) (hff : 0 < ff) :
    deriv (fun ff ↦ qE * (1 - ff) ^ 2 + q2 * ff * (1 - ff) + q3 * ff ^ 2) ff = (1 - ff) * (q2 - 2 * qE) + ff * (2 * q3 - q2) := by
  have hder : HasDerivAt (fun ff ↦ qE * (1 - ff) ^ 2 + q2 * ff * (1 - ff) + q3 * ff ^ 2) _ ff :=
    (((((hasDerivAt_id' _).const_sub 1).fun_pow 2).const_mul qE).fun_add (((hasDerivAt_id' _).const_mul q2).fun_mul ((hasDerivAt_id' _).const_sub 1))).fun_add (((hasDerivAt_id' _).fun_pow 2).const_mul q3)
  rw [hder.deriv]
  ring

/-- At the equilibrium bound fraction yy/(1 + yy), the combined coefficient kbar equals (qE + q2·yy + q3·yy²)/(1 + yy)². -/
theorem mean_coefficient_at_equilibrium_bound_fraction (qE q2 q3 yy : ℝ) (hqE : 0 < qE) (hq2 : 0 < q2) (hq3 : 0 < q3) (hyy : 0 < yy) :
    qE * (1 - yy / (1 + yy)) ^ 2 + q2 * (yy / (1 + yy)) * (1 - yy / (1 + yy)) + q3 * (yy / (1 + yy)) ^ 2 = (qE + q2 * yy + q3 * yy ^ 2) / (1 + yy) ^ 2 := by
  field_simp
  ring

/-- For constant kk, the total concentration nsol = 1/(1/nz + 2·kk·tt) has the time derivative −2·kk·nsol². -/
theorem total_concentration_solves_second_order_rate_law (tt nz kk nsol : ℝ) (htt : 0 < tt) (hnz : 0 < nz) (hkk : 0 < kk)
    (ensol : nsol = 1 / (1 / nz + 2 * kk * tt)) :
    deriv (fun tt ↦ 1 / (1 / nz + 2 * kk * tt)) tt = (-2) * kk * nsol ^ 2 := by
  subst ensol
  have hder : HasDerivAt (fun tt ↦ 1 / (1 / nz + 2 * kk * tt)) _ tt :=
    (hasDerivAt_const _ 1).fun_div (((hasDerivAt_id' _).const_mul (2 * kk)).const_add (1 / nz)) (by positivity)
  rw [hder.deriv]
  field_simp
  ring

/-- When the total concentration follows the second-order decay with coefficient kk and a constant fraction 1/(1 + yy) of the atoms is free, the reciprocal of the free-atom concentration has the time derivative 2·(1 + yy)·kk. -/
theorem reciprocal_free_atom_concentration_slope (tt yy nz kk : ℝ) (htt : 0 < tt) (hyy : 0 < yy) (hnz : 0 < nz) (hkk : 0 < kk) :
    deriv (fun tt ↦ (1 + yy) / (1 / (1 / nz + 2 * kk * tt))) tt = 2 * (1 + yy) * kk := by
  have hder : HasDerivAt (fun tt ↦ (1 + yy) / (1 / (1 / nz + 2 * kk * tt))) _ tt :=
    (hasDerivAt_const _ (1 + yy)).fun_div ((hasDerivAt_const _ 1).fun_div (((hasDerivAt_id' _).const_mul (2 * kk)).const_add (1 / nz)) (by positivity)) (by positivity)
  rw [hder.deriv]
  field_simp
  ring

/-- The derivative of the chaperon coefficient (q2·yy + q3·yy²)/(1 + yy)² with respect to yy is (q2 + (2·q3 − q2)·yy)/(1 + yy)³. -/
theorem chaperon_coefficient_derivative_in_bound_to_free_ratio (q2 q3 yy : ℝ) (hq2 : 0 < q2) (hq3 : 0 < q3) (hyy : 0 < yy) :
    deriv (fun yy ↦ (q2 * yy + q3 * yy ^ 2) / (1 + yy) ^ 2) yy = (q2 + (2 * q3 - q2) * yy) / (1 + yy) ^ 3 := by
  have hder : HasDerivAt (fun yy ↦ (q2 * yy + q3 * yy ^ 2) / (1 + yy) ^ 2) _ yy :=
    (((hasDerivAt_id' _).const_mul q2).fun_add (((hasDerivAt_id' _).fun_pow 2).const_mul q3)).fun_div (((hasDerivAt_id' _).const_add 1).fun_pow 2) (by positivity)
  rw [hder.deriv]
  field_simp
  ring

/-- The logarithmic derivative of the chaperon coefficient with respect to yy, (yy/kCs)·dkCs/dyy, which is its local order in the concentration of M, equals (q2 + (2·q3 − q2)·yy)/((1 + yy)(q2 + q3·yy)). -/
theorem chaperon_local_order_in_third_body (q2 q3 yy kCs : ℝ) (hq2 : 0 < q2) (hq3 : 0 < q3) (hyy : 0 < yy)
    (ekCs : kCs = (q2 * yy + q3 * yy ^ 2) / (1 + yy) ^ 2) :
    yy * deriv (fun yy ↦ (q2 * yy + q3 * yy ^ 2) / (1 + yy) ^ 2) yy / kCs = (q2 + (2 * q3 - q2) * yy) / ((1 + yy) * (q2 + q3 * yy)) := by
  subst ekCs
  have hder : HasDerivAt (fun yy ↦ (q2 * yy + q3 * yy ^ 2) / (1 + yy) ^ 2) _ yy :=
    (((hasDerivAt_id' _).const_mul q2).fun_add (((hasDerivAt_id' _).fun_pow 2).const_mul q3)).fun_div (((hasDerivAt_id' _).const_add 1).fun_pow 2) (by positivity)
  rw [hder.deriv]
  field_simp
  ring

end AtomRecombinationByEnergyTransferAnd
